import Mathlib

/-!
# Tau leaping for adsorption and desorption: identities for the stationary moments

A surface of N sites holds n molecules, with adsorption propensity pa, desorption propensity pb, drift fs = f = pa−pb and noise strength D = pa+pb. A leap of length ts gives n′ = n+K₁−K₂+eta·ts·[f(n′)−f(n)], without rounding or clipping, where K₁, K₂ are independent Poisson numbers with means pa·ts, pb·ts. The weight eta is 1/2 for the trapezoidal scheme and 1 for the implicit scheme. With ys the displacement of n from the drift's zero, f = −Ls·ys + bs·ys²/(2N) + … and D = 2N·Ls·ss + qs·ys + …, so N·ss is the master equation's leading-order stationary variance. The reduced step is zs = Ls·ts. Stationary averages ⟨·⟩ are expanded for large N, assuming a distribution concentrated about that zero. The theorems are algebra and calculus steps, stated for positive values of all their variables.
-/

open Real

namespace TauLeapingForAdsorptionAndDesorption

/-- Jumps of +1 at rate pa and of −1 at rate pb change ys³ at the mean rate 3·ys²·f + 3·ys·D + f, where f = pa − pb and D = pa + pb. -/
theorem mean_rate_of_cubed_displacement (ys pa pb : ℝ) (hys : 0 < ys) (hpa : 0 < pa) (hpb : 0 < pb) :
    pa * ((ys + 1) ^ 3 - ys ^ 3) + pb * ((ys - 1) ^ 3 - ys ^ 3) = 3 * ys ^ 2 * (pa - pb) + 3 * ys * (pa + pb) + (pa - pb) := by
  ring

/-- The squares of ys − eta·ts·fs and ys + (1 − eta)·ts·fs, the noise-free expressions on the two sides of a leap taken at the same state, differ by ts·[−2·ys·fs + (2·eta − 1)·ts·fs²]. -/
theorem leap_difference_of_squares (ys fs ts eta : ℝ) (hys : 0 < ys) (hfs : 0 < fs) (hts : 0 < ts) (heta : 0 < eta) :
    (ys - eta * ts * fs) ^ 2 - (ys + (1 - eta) * ts * fs) ^ 2 = ts * ((-2) * ys * fs + (2 * eta - 1) * ts * fs ^ 2) := by
  ring

/-- The cubes of the displacement shifted forward and backward by half a drift step, ys ± ts·fs/2, differ by 3·ts·ys²·fs + ts³·fs³/4. -/
theorem trapezoidal_difference_of_cubes (ys fs ts : ℝ) (hys : 0 < ys) (hfs : 0 < fs) (hts : 0 < ts) :
    (ys + ts * fs / 2) ^ 3 - (ys - ts * fs / 2) ^ 3 = 3 * ts * ys ^ 2 * fs + ts ^ 3 * fs ^ 3 / 4 := by
  ring

/-- For positive zs and eta, the factor ρ = (1 − (1 − eta)·zs)/(1 + eta·zs), which multiplies the mean displacement in each leap under a linear drift, satisfies 1 − ρ² = zs·[2 + (2·eta − 1)·zs]/(1 + eta·zs)². -/
theorem one_sub_amplification_factor_sq (zs eta : ℝ) (hzs : 0 < zs) (heta : 0 < eta) :
    1 - ((1 - (1 - eta) * zs) / (1 + eta * zs)) ^ 2 = zs * (2 + (2 * eta - 1) * zs) / (1 + eta * zs) ^ 2 := by
  field_simp
  ring

/-- For positive zs and eta and a nonzero denominator, the scheme's variance factor R = 2/(2 + (2·eta − 1)·zs) has the derivative (1 − 2·eta)·R²/2 with respect to the reduced step zs. -/
theorem variance_factor_derivative (zs eta : ℝ) (hzs : 0 < zs) (heta : 0 < eta) (hne : 2 + (2 * eta - 1) * zs ≠ 0) :
    deriv (fun zs ↦ 2 / (2 + (2 * eta - 1) * zs)) zs = (1 - 2 * eta) * (2 / (2 + (2 * eta - 1) * zs)) ^ 2 / 2 := by
  have hder : HasDerivAt (fun zs ↦ 2 / (2 + (2 * eta - 1) * zs)) _ zs :=
    (hasDerivAt_const _ 2).fun_div (((hasDerivAt_id' _).const_mul (2 * eta - 1)).const_add 2) hne
  rw [hder.deriv]
  field_simp
  ring

/-- For positive zs, Ls, bs, ss and qs, the value ss·[(30 + 9·zs²/2)·bs·ss + (12 − 6·zs)·qs]/[Ls·(12 + zs²)] solves the linear equation for ⟨ys³⟩/N that represents the trapezoidal scheme's stationary third-moment condition at order N. -/
theorem trapezoidal_third_moment_solves_linear_equation (zs Ls bs ss qs : ℝ) (hzs : 0 < zs) (hLs : 0 < Ls) (hbs : 0 < bs) (hss : 0 < ss)
    (hqs : 0 < qs) :
    (3 * Ls + (zs / Ls) ^ 2 * Ls ^ 3 / 4) * ss * ((30 + 9 * zs ^ 2 / 2) * bs * ss + (12 - 6 * zs) * qs) / (Ls * (12 + zs ^ 2)) = 9 * bs * ss ^ 2 / 2 + 3 * (bs * ss ^ 2 + qs * ss) - 3 * zs * qs * ss / 2 + (zs / Ls) ^ 2 / 4 * 9 * Ls ^ 2 * bs * ss ^ 2 / 2 := by
  field_simp
  ring

/-- For positive zs, bs, ss and qs, the trapezoidal scheme's leading-order expression for ⟨ys³⟩ minus the master equation's value 5·bs·ss/2 + qs, both in units of N·ss/Ls, equals zs·[2·zs·bs·ss − (6 + zs)·qs]/(12 + zs²). -/
theorem trapezoidal_third_moment_error (zs bs ss qs : ℝ) (hzs : 0 < zs) (hbs : 0 < bs) (hss : 0 < ss) (hqs : 0 < qs) :
    ((30 + 9 * zs ^ 2 / 2) * bs * ss + (12 - 6 * zs) * qs) / (12 + zs ^ 2) - (5 * bs * ss / 2 + qs) = zs * (2 * zs * bs * ss - (6 + zs) * qs) / (12 + zs ^ 2) := by
  field_simp
  ring

end TauLeapingForAdsorptionAndDesorption
